import Mathlib

/-!
# Kinetic uncertainty relation: path score, ratio to the thermodynamic bound, and a two-state adsorption site

A stationary continuous-time Markov jump process is observed during a time window. Multiplying all rates by 1 + th multiplies a path's probability density by (1 + th)ⁿ·exp(−th·Ls), where n is the path's number of jumps and Ls is the time integral of the original escape rate along it.

In the comparison of bounds, x is the dynamical activity (mean number of jumps per unit time), y the entropy production rate in units of k_B, and tt the window length. The kinetic and thermodynamic lower bounds, 1/(x·tt) and 2/(y·tt), on a current's variance over squared mean are taken as given.

In the two-state model of H₂ on a Si(100) site, x is instead the empty site's adsorption rate, y the occupied site's desorption rate, and tau the time since a desorption. The occupation probability q is assumed to obey dq/dtau = x·(1 − q) − y·q.
-/

open Real

namespace KineticUncertaintyRelationPathScoreRatio

/-- The logarithm of the ratio of the rescaled to the original path density, n·ln(1 + th) − th·Ls, has the derivative n − Ls with respect to th at th = 0. This score is the number of jumps minus the time-integrated escape rate. -/
theorem path_score_eq_jumps_sub_integrated_escape_rate (Ls n : ℝ) (hLs : 0 < Ls) :
    deriv (fun th ↦ n * log (1 + th) - th * Ls) 0 = n - Ls := by
  have hder : HasDerivAt (fun th ↦ n * log (1 + th) - th * Ls) _ 0 :=
    ((((hasDerivAt_id' _).const_add 1).log (by positivity)).const_mul n).fun_sub ((hasDerivAt_id' _).mul_const Ls)
  rw [hder.deriv]
  ring

/-- For positive activity x, entropy production rate y and window length tt, the kinetic bound 1/(x·tt) divided by the thermodynamic bound 2/(y·tt) equals y/(2x). -/
theorem kinetic_to_thermodynamic_bound_ratio (x y tt : ℝ) (hx : 0 < x) (hy : 0 < y) (htt : 0 < tt) :
    1 / (x * tt) / (2 / (y * tt)) = y / (2 * x) := by
  field_simp

/-- For positive adsorption rate x and desorption rate y, the occupation probability q = x/(x + y)·(1 − exp(−(x + y)·tau)) satisfies the rate equation dq/dtau = x·(1 − q) − y·q at every tau > 0. -/
theorem site_occupation_satisfies_rate_equation (x y tau : ℝ) (hx : 0 < x) (hy : 0 < y) (htau : 0 < tau) :
    deriv (fun tau ↦ x / (x + y) * (1 - exp ((-(x + y)) * tau))) tau = x * (1 - x / (x + y) * (1 - exp ((-(x + y)) * tau))) - y * x / (x + y) * (1 - exp ((-(x + y)) * tau)) := by
  have hder : HasDerivAt (fun tau ↦ x / (x + y) * (1 - exp ((-(x + y)) * tau))) _ tau :=
    (((hasDerivAt_id' _).const_mul (-(x + y))).exp.const_sub 1).const_mul (x / (x + y))
  rw [hder.deriv]
  field_simp
  ring

end KineticUncertaintyRelationPathScoreRatio
